import Mathlib

/-!
# Growth of a nanowire fed by sidewall diffusion

A GaAs nanowire grows in a molecular beam under a hemispherical Au–Ga droplet of radius rs, also the axis-to-facet distance of its hexagonal cross-section. Ga lands on the sidewall with mean flux js, desorbs after mean lifetime tu, and has diffusion length l (diffusion coefficient l²/tu). The base z=0 reflects adatoms; the top z=Ls, the wire length, absorbs them. Their quasi-steady density at height z is js·tu·(1−cosh(z/l)/cosh(Ls/l)).

The growth rate is a+b·tanh(x), where x=Ls/l, a is the velocity from direct capture minus droplet evaporation (taken positive), and b is the sidewall contribution for a long wire. For a≠b, the time ts to grow from zero length follows the length–time law ts = l/(a²−b²)·[a·x − b·ln(cosh(x)+(b/a)·sinh(x))]. For short wires the rate is approximately a+ks·Ls, with ks=b/l.
-/

open Real

namespace GrowthOfANanowireFedBy

/-- The ratio of the droplet's free area 2π·rs² to the hexagonal cross-section 2√3·rs² is π/√3, independent of the radius. -/
theorem droplet_area_over_cross_section (rs : ℝ) (hrs : 0 < rs) :
    2 * π * rs ^ 2 / (2 * √3 * rs ^ 2) = π / √3 := by
  field_simp

/-- The adatom density profile has zero slope at z = 0, the condition for a reflecting base. -/
theorem adatom_density_slope_zero_at_base (l Ls js tu : ℝ) (hl : 0 < l) (hLs : 0 < Ls) (hjs : 0 < js) (htu : 0 < tu) :
    deriv (fun z ↦ js * tu * (1 - cosh (z / l) / cosh (Ls / l))) 0 = 0 := by
  have hder : HasDerivAt (fun z ↦ js * tu * (1 - cosh (z / l) / cosh (Ls / l))) _ 0 :=
    ((((hasDerivAt_id' _).div_const l).cosh.div_const (cosh (Ls / l))).const_sub 1).const_mul (js * tu)
  rw [hder.deriv]
  norm_num

/-- The adatom density profile vanishes at z = Ls, the condition for a perfect sink at the top edge. -/
theorem adatom_density_zero_at_top (l Ls js tu : ℝ) (hl : 0 < l) (hLs : 0 < Ls) (hjs : 0 < js) (htu : 0 < tu) :
    js * tu * (1 - cosh (Ls / l) / cosh (Ls / l)) = 0 := by
  field_simp
  ring

/-- The current per unit length of the top edge, given by Fick's law with diffusion coefficient l²/tu, equals js·l·tanh(Ls/l). -/
theorem diffusion_current_at_top (l Ls js tu : ℝ) (hl : 0 < l) (hLs : 0 < Ls) (hjs : 0 < js) (htu : 0 < tu) :
    (-(l ^ 2 / tu)) * deriv (fun z ↦ js * tu * (1 - cosh (z / l) / cosh (Ls / l))) Ls = js * l * tanh (Ls / l) := by
  have hder : HasDerivAt (fun z ↦ js * tu * (1 - cosh (z / l) / cosh (Ls / l))) _ Ls :=
    ((((hasDerivAt_id' _).div_const l).cosh.div_const (cosh (Ls / l))).const_sub 1).const_mul (js * tu)
  rw [hder.deriv]
  rw [Real.tanh_eq_sinh_div_cosh]
  field_simp

/-- The function g(x) = a·cosh x + b·sinh x, the denominator of the growth-time integrand cosh x / g(x), satisfies a·g − b·g′ = (a² − b²)·cosh x. -/
theorem growth_integrand_splitting_identity (x a b : ℝ) (hx : 0 < x) (ha : 0 < a) (hb : 0 < b) :
    a * (a * cosh x + b * sinh x) - b * deriv (fun x ↦ a * cosh x + b * sinh x) x = (a ^ 2 - b ^ 2) * cosh x := by
  have hder : HasDerivAt (fun x ↦ a * cosh x + b * sinh x) _ x :=
    ((hasDerivAt_id' _).cosh.const_mul a).fun_add ((hasDerivAt_id' _).sinh.const_mul b)
  rw [hder.deriv]
  ring

/-- The bracket a·x − b·ln(cosh x + (b/a)·sinh x) of the length–time law vanishes at x = 0. -/
theorem length_time_bracket_zero_at_zero_length (a b : ℝ) (ha : 0 < a) (hb : 0 < b) :
    a * 0 - b * log (cosh 0 + b / a * sinh 0) = 0 := by
  norm_num

/-- The derivative of the short-wire growth time ln(1 + ks·Ls/a)/ks with respect to the length Ls is the reciprocal of the short-wire rate a + ks·Ls. -/
theorem short_wire_time_derivative_eq_inverse_rate (a Ls ks : ℝ) (ha : 0 < a) (hLs : 0 < Ls) (hks : 0 < ks) :
    deriv (fun Ls ↦ log (1 + ks * Ls / a) / ks) Ls = 1 / (a + ks * Ls) := by
  have hder : HasDerivAt (fun Ls ↦ log (1 + ks * Ls / a) / ks) _ Ls :=
    (((((hasDerivAt_id' _).const_mul ks).div_const a).const_add 1).log (by positivity)).div_const ks
  rw [hder.deriv]
  field_simp

/-- The length (a/ks)·(exp(ks·ts) − 1) satisfies the short-wire growth equation: its derivative with respect to the time ts equals a plus ks times that length. -/
theorem exponential_length_solves_short_wire_rate_equation (a ts ks : ℝ) (ha : 0 < a) (hts : 0 < ts) (hks : 0 < ks) :
    deriv (fun ts ↦ a / ks * (exp (ks * ts) - 1)) ts = a + ks * (a / ks) * (exp (ks * ts) - 1) := by
  have hder : HasDerivAt (fun ts ↦ a / ks * (exp (ks * ts) - 1)) _ ts :=
    (((hasDerivAt_id' _).const_mul ks).exp.sub_const 1).const_mul (a / ks)
  rw [hder.deriv]
  field_simp
  ring

end GrowthOfANanowireFedBy
